import Mathlib

/-!
# Grating overlay from the first diffraction orders

A resist grating lies over a silicon grating of the same pitch P, and light falls on them at normal incidence, polarised along the lines. Each grating is taken to diffract the light once. To both first orders the undisplaced resist grating contributes the amplitude a, and the silicon grating the amplitude b with relative phase ph > 0. Displacing the resist grating by u > 0 changes the phase of its contribution by +gu in order −1 and by −gu in order +1, where gu = 2πu/P.

An overlay target has four such cells, with programmed shifts 0, P/4, P/2 and 3P/4 added to the unknown overlay. Their readings y0, y1, y2 and y3 are the intensity of order −1 minus that of order +1, in counts, plus a common constant offset large enough to make all four positive. For y1 > y3, the measured overlay is P/(2π) times the angle arctan((y0 − y2)/(y1 − y3)).
-/

open Real

namespace GratingOverlayFromTheFirstDiffraction

/-- The intensity of order −1 minus that of order +1, each written as the squared modulus of the summed amplitudes of the two gratings, equals 4·a·b·sin(ph)·sin(gu). -/
theorem first_order_intensity_difference_eq_sine (a b ph gu : ℝ) (ha : 0 < a) (hb : 0 < b) (hph : 0 < ph) (hgu : 0 < gu) :
    (a * cos gu + b * cos ph) ^ 2 + (a * sin gu + b * sin ph) ^ 2 - (a * cos gu + b * cos ph) ^ 2 - ((-a) * sin gu + b * sin ph) ^ 2 = 4 * a * b * sin ph * sin gu := by
  ring

/-- For y1 ≠ y3, the squared derivatives of the angle arctan((y0 − y2)/(y1 − y3)) with respect to the four readings add up to 2/((y0 − y2)² + (y1 − y3)²). -/
theorem sum_sq_derivs_of_overlay_angle (y0 y1 y2 y3 : ℝ) (hy0 : 0 < y0) (hy1 : 0 < y1) (hy2 : 0 < y2) (hy3 : 0 < y3)
    (hne : y1 - y3 ≠ 0) (hne1 : (y0 - y2) ^ 2 + (y1 - y3) ^ 2 ≠ 0) :
    (deriv (fun y0 ↦ arctan ((y0 - y2) / (y1 - y3))) y0) ^ 2 + (deriv (fun y1 ↦ arctan ((y0 - y2) / (y1 - y3))) y1) ^ 2 + (deriv (fun y2 ↦ arctan ((y0 - y2) / (y1 - y3))) y2) ^ 2 + (deriv (fun y3 ↦ arctan ((y0 - y2) / (y1 - y3))) y3) ^ 2 = 2 / ((y0 - y2) ^ 2 + (y1 - y3) ^ 2) := by
  have hder1 : HasDerivAt (fun y0 ↦ arctan ((y0 - y2) / (y1 - y3))) _ y0 :=
    (((hasDerivAt_id' _).sub_const y2).div_const (y1 - y3)).arctan
  have hder2 : HasDerivAt (fun y1 ↦ arctan ((y0 - y2) / (y1 - y3))) _ y1 :=
    ((hasDerivAt_const _ (y0 - y2)).fun_div ((hasDerivAt_id' _).sub_const y3) hne).arctan
  have hder3 : HasDerivAt (fun y2 ↦ arctan ((y0 - y2) / (y1 - y3))) _ y2 :=
    (((hasDerivAt_id' _).const_sub y0).div_const (y1 - y3)).arctan
  have hder4 : HasDerivAt (fun y3 ↦ arctan ((y0 - y2) / (y1 - y3))) _ y3 :=
    ((hasDerivAt_const _ (y0 - y2)).fun_div ((hasDerivAt_id' _).const_sub y1) hne).arctan
  rw [hder1.deriv, hder2.deriv, hder3.deriv, hder4.deriv]
  field_simp
  ring

end GratingOverlayFromTheFirstDiffraction
